import Mathlib

/-!
# Shockley–Read–Hall recombination through a single defect level

A defect in a nondegenerate semiconductor has one level, occupied by an electron with probability f. The electron and hole densities are n and p, and the capture coefficients are cn and cp. The densities n1 and p1 are those of electrons and holes when the Fermi level lies at the defect level, with degeneracy factors absorbed. In steady state the defect captures electrons and holes at equal net rates, which fixes f.

The equilibrium densities of electrons and holes are e0 and q0, with e0·q0 = n1·p1, and both carriers have the same excess density d. Xs is the recombination rate per defect and per excess carrier. Where e0 and p1 are negligible in the sums that contain them, Xs is approximately S/(H + S/cn), with S = q0 + d and H = (n1 + d)/cp.
-/

open Real

namespace ShockleyReadHallRecombinationThroughA

/-- At the steady-state occupation f, the net electron capture rate per defect is (n·p − n1·p1)/((n + n1)/cp + (p + p1)/cn). -/
theorem net_electron_capture_rate_at_steady_state_occupation (n p n1 p1 cn cp f : ℝ) (hn : 0 < n) (hp : 0 < p) (hn1 : 0 < n1) (hp1 : 0 < p1)
    (hcn : 0 < cn) (hcp : 0 < cp)
    (ef : f = (cn * n + cp * p1) / (cn * (n + n1) + cp * (p + p1))) :
    cn * (n * (1 - f) - n1 * f) = (n * p - n1 * p1) / ((n + n1) / cp + (p + p1) / cn) := by
  subst ef
  field_simp
  ring

/-- At the same occupation f, the net hole capture rate per defect is given by the same expression, (n·p − n1·p1)/((n + n1)/cp + (p + p1)/cn). -/
theorem net_hole_capture_rate_at_steady_state_occupation (n p n1 p1 cn cp f : ℝ) (hn : 0 < n) (hp : 0 < p) (hn1 : 0 < n1) (hp1 : 0 < p1)
    (hcn : 0 < cn) (hcp : 0 < cp)
    (ef : f = (cn * n + cp * p1) / (cn * (n + n1) + cp * (p + p1))) :
    cp * (p * f - p1 * (1 - f)) = (n * p - n1 * p1) / ((n + n1) / cp + (p + p1) / cn) := by
  subst ef
  field_simp
  ring

/-- For equal excess densities d of electrons and holes, the recombination rate per defect, written with e0·q0 as the equilibrium product, equals d·Xs. -/
theorem recombination_rate_eq_excess_density_mul_coefficient (n1 p1 cn cp e0 q0 d Xs : ℝ) (hn1 : 0 < n1) (hp1 : 0 < p1) (hcn : 0 < cn) (hcp : 0 < cp)
    (he0 : 0 < e0) (hq0 : 0 < q0) (hd : 0 < d)
    (eXs : Xs = (e0 + q0 + d) / ((e0 + n1 + d) / cp + (q0 + p1 + d) / cn)) :
    ((e0 + d) * (q0 + d) - e0 * q0) / ((e0 + d + n1) / cp + (q0 + d + p1) / cn) = d * Xs := by
  subst eXs
  ring

/-- The derivative of the recombination rate per defect and per excess carrier with respect to the excess density d, at fixed equilibrium densities, is ((n1 − q0)/cp + (p1 − e0)/cn)/((e0 + n1 + d)/cp + (q0 + p1 + d)/cn)². -/
theorem deriv_recombination_coefficient_wrt_excess_density (n1 p1 cn cp e0 q0 d : ℝ) (hn1 : 0 < n1) (hp1 : 0 < p1) (hcn : 0 < cn) (hcp : 0 < cp)
    (he0 : 0 < e0) (hq0 : 0 < q0) (hd : 0 < d) :
    deriv (fun d ↦ (e0 + q0 + d) / ((e0 + n1 + d) / cp + (q0 + p1 + d) / cn)) d = ((n1 - q0) / cp + (p1 - e0) / cn) / ((e0 + n1 + d) / cp + (q0 + p1 + d) / cn) ^ 2 := by
  have hder : HasDerivAt (fun d ↦ (e0 + q0 + d) / ((e0 + n1 + d) / cp + (q0 + p1 + d) / cn)) _ d :=
    ((hasDerivAt_id' _).const_add (e0 + q0)).fun_div ((((hasDerivAt_id' _).const_add (e0 + n1)).div_const cp).fun_add (((hasDerivAt_id' _).const_add (q0 + p1)).div_const cn)) (by positivity)
  rw [hder.deriv]
  ring

/-- The derivative of the approximate coefficient S/(H + S/cn) with respect to the total hole density S, at fixed H, is H/(H + S/cn)². -/
theorem deriv_approximate_recombination_coefficient_wrt_hole_density (cn H S : ℝ) (hcn : 0 < cn) (hH : 0 < H) (hS : 0 < S) :
    deriv (fun S ↦ S / (H + S / cn)) S = H / (H + S / cn) ^ 2 := by
  have hder : HasDerivAt (fun S ↦ S / (H + S / cn)) _ S :=
    (hasDerivAt_id' _).fun_div (((hasDerivAt_id' _).div_const cn).const_add H) (by positivity)
  rw [hder.deriv]
  ring

end ShockleyReadHallRecombinationThroughA
